import Mathlib

/-!
# Crystal nucleation in an undercooled liquid: seven cells and the spherical nucleus

An undercooled liquid particle can crystallise by forming a nucleus. Disjoint regions of the liquid nucleate independently.

In the first theorem, the particle has volume v and contains no nucleus at time t = 0. r is the nucleation rate per volume and time. The particle is divided into seven equal cells of volume v/7, and each stays free of nuclei up to a short time t with probability 1 − r·v·t/7, to first order in t.

In the second theorem, r is instead the free energy released per volume on crystallisation, and a is the interface energy per area. Elastic energy is neglected, so a spherical nucleus of radius R has the work of formation 4πR²a − (4/3)πR³r. The critical radius, at which the derivative of this work with respect to R vanishes, is 2a/r.
-/

open Real

namespace CrystalNucleationInAnUndercooledLiquid

/-- The product of the first-order survival probabilities of the seven cells has the time derivative −r·v at t = 0. -/
theorem deriv_seven_cell_survival_at_zero (r v : ℝ) (hr : 0 < r) (hv : 0 < v) :
    deriv (fun t ↦ (1 - r * v * t / 7) ^ 7) 0 = (-r) * v := by
  have hder : HasDerivAt (fun t ↦ (1 - r * v * t / 7) ^ 7) _ 0 :=
    ((((hasDerivAt_id' _).const_mul (r * v)).div_const 7).const_sub 1).fun_pow 7
  rw [hder.deriv]
  ring

/-- At the radius 2a/r, the work of formation of a spherical nucleus equals 16πa³/(3r²). -/
theorem formation_work_at_critical_radius (r a : ℝ) (hr : 0 < r) (ha : 0 < a) :
    4 * π * (2 * a / r) ^ 2 * a - 4 * π * (2 * a / r) ^ 3 * r / 3 = 16 * π * a ^ 3 / (3 * r ^ 2) := by
  field_simp
  ring

end CrystalNucleationInAnUndercooledLiquid
